import Mathlib

/-!
# Algebra and calculus steps for the third-moment sum rule of the electron gas

Conduction electrons of effective mass m form a uniform, isotropic fluid at zero temperature, probed at wave number q. The third frequency moment of the dynamic structure factor has a kinetic and an interaction part.

In the kinetic part, w is the recoil frequency ħq²/(2m), and uu is the Doppler shift ħqp/m, with p the electron's wave-vector component along the probe.

The interaction part contains G = 2∫₀^∞ [1 − g(r)] j₂(qr)/r dr, where g is the pair distribution and j₀, j₁, j₂ are spherical Bessel functions; sj1 and sj2 denote j₁(z) and j₂(z). To first order in the interaction, 1 − g is the exchange hole, proportional to [j₁(k_F r)/(k_F r)]², with k_F the Fermi wave number. At small q, G involves the integral of j₁(z)²/z with z = k_F r; at large q, that of j₂(z)/z with z = qr.
-/

open Real

namespace AlgebraAndCalculusStepsForThe

/-- For a positive recoil frequency w and a Doppler shift uu, the mean of the cubes of the frequencies w + uu and w − uu equals w(w² + 3uu²). -/
theorem mean_of_cubed_doppler_shifted_frequencies (w uu : ℝ) (hw : 0 < w) :
    ((w + uu) ^ 3 + (w - uu) ^ 3) / 2 = w * (w ^ 2 + 3 * uu ^ 2) := by
  ring

/-- For z > 0, the derivative of −[j₀(z)² + j₁(z)²]/4 with respect to z equals j₁(z)²/z, where j₀(z) = sin z/z and j₁(z) = sin z/z² − cos z/z. -/
theorem antiderivative_of_j1_squared_over_z (z sj1 : ℝ) (hz : 0 < z) (esj1 : sj1 = sin z / z ^ 2 - cos z / z) :
    deriv (fun z ↦ (-((sin z / z) ^ 2 + (sin z / z ^ 2 - cos z / z) ^ 2)) / 4) z = sj1 ^ 2 / z := by
  subst esj1
  have hder : HasDerivAt (fun z ↦ (-((sin z / z) ^ 2 + (sin z / z ^ 2 - cos z / z) ^ 2)) / 4) _ z :=
    ((((hasDerivAt_id' _).sin.fun_div (hasDerivAt_id' _) (by positivity)).fun_pow 2).fun_add ((((hasDerivAt_id' _).sin.fun_div ((hasDerivAt_id' _).fun_pow 2) (by positivity)).fun_sub ((hasDerivAt_id' _).cos.fun_div (hasDerivAt_id' _) (by positivity))).fun_pow 2)).fun_neg.div_const 4
  rw [hder.deriv]
  grind

/-- For z > 0, the derivative of −j₁(z)/z with respect to z equals j₂(z)/z, where j₁(z) = sin z/z² − cos z/z and j₂(z) = (3/z³ − 1/z) sin z − 3 cos z/z². -/
theorem antiderivative_of_j2_over_z (z sj2 : ℝ) (hz : 0 < z) (esj2 : sj2 = (3 / z ^ 3 - 1 / z) * sin z - 3 * cos z / z ^ 2) :
    deriv (fun z ↦ (-(sin z / z ^ 2 - cos z / z)) / z) z = sj2 / z := by
  subst esj2
  have hder : HasDerivAt (fun z ↦ (-(sin z / z ^ 2 - cos z / z)) / z) _ z :=
    (((hasDerivAt_id' _).sin.fun_div ((hasDerivAt_id' _).fun_pow 2) (by positivity)).fun_sub ((hasDerivAt_id' _).cos.fun_div (hasDerivAt_id' _) (by positivity))).fun_neg.fun_div (hasDerivAt_id' _) (by positivity)
  rw [hder.deriv]
  field_simp
  ring

end AlgebraAndCalculusStepsForThe
